import Mathlib

/-!
# Sound speed in a carrier gas with a partly dimerised vapour

A carrier gas holds a vapour of monomers and dimers, such as trimethylaluminium in hydrogen. The mixture is ideal, the sound is lossless and of small amplitude, and association is frozen during an acoustic period. Then c² = γRT/M̄ with 1/γ = 1 − R/C̄, where M̄ and C̄ are the mean molar mass and molar heat capacity at constant pressure. The signal is S = (c₀/c)² − 1, with c₀ the pure carrier's sound speed at the same temperature.

The symbols r0, r1, r2 are the constant-pressure molar heat capacities of carrier, monomer and dimer divided by R; subtracting 1 gives the constant-volume values. The carrier's heat capacity ratio is gs = r0/(r0 − 1). The mole fractions of monomer and dimer are xa and xb. Relative to the carrier's values, M̄ = M₀(1 + aa) and C̄ = C₀(1 + bb).
-/

open Real

namespace SoundSpeedInACarrierGas

/-- For positive relative increases aa in molar mass and bb in heat capacity, the signal, written as (M̄/M₀)(gs/γ) − 1, equals the linear part aa + (gs − 1)·bb plus the remainder (gs − 1)·bb·(aa − bb)/(1 + bb). -/
theorem signal_eq_linear_terms_add_remainder (r0 aa bb gs : ℝ) (hr0 : 0 < r0) (haa : 0 < aa) (hbb : 0 < bb) (hne : r0 - 1 ≠ 0)
    (egs : gs = r0 / (r0 - 1)) :
    (1 + aa) * gs * (1 - 1 / (r0 * (1 + bb))) - 1 = aa + (gs - 1) * bb + (gs - 1) * bb * (aa - bb) / (1 + bb) := by
  subst egs
  field_simp
  ring

/-- The heat capacity term of the linearised signal has the same value when written with constant-volume heat capacities and the prefactor (gs − 1)/gs as when written with constant-pressure heat capacities and the prefactor gs − 1. -/
theorem heat_capacity_term_constant_volume_eq_constant_pressure (xa xb r0 r1 r2 gs : ℝ) (hxa : 0 < xa) (hxb : 0 < xb) (hr0 : 0 < r0) (hr1 : 0 < r1)
    (hr2 : 0 < r2) (hne : r0 - 1 ≠ 0) (hne1 : gs ≠ 0) (egs : gs = r0 / (r0 - 1)) :
    (gs - 1) / gs * ((xa * (r1 - 1) + xb * (r2 - 1)) / (r0 - 1) - (xa + xb)) = (gs - 1) * ((xa * r1 + xb * r2) / r0 - (xa + xb)) := by
  subst egs
  field_simp
  ring

end SoundSpeedInACarrierGas
